import Mathlib

/-!
# Sn-Bi plating: bismuth fraction, growth rate and alloy volume

Sn-Bi alloy is plated from Sn(II) and Bi(III). The total cathodic current density jt splits into jh for hydrogen, jb for bismuth and jt−jh−jb for tin. All reduced metal stays in a film without pores or hydrogen. By Faraday's law, the molar deposition rates per area are jb/(3F) for bismuth and (jt−jh−jb)/(2F) for tin, where F is the Faraday constant. Bismuth's share of the metal current is r = jb/(jt−jh). With constant partial molar volumes a of tin and b of bismuth, a·(jt−jh−jb)/2 + b·jb/3 is F times the growth rate.

The last theorem instead takes an example with composition-dependent partial molar volumes: p moles of tin and q moles of bismuth have the volume W = a·p + b·q + w·p·q/(p+q). There a and b are the pure metals' molar volumes, and w is a positive excess-volume coefficient.
-/

open Real

namespace SnBiPlatingBismuthFractionGrowth

/-- The atomic fraction of bismuth given by Faraday's law equals 2r/(3 − r), where r = jb/(jt − jh) is bismuth's share of the metal current. -/
theorem bismuth_fraction_from_current_share (jt jh jb : ℝ) (hjt : 0 < jt) (hjh : 0 < jh) (hjb : 0 < jb)
    (hne : jb / 3 + (jt - jh - jb) / 2 ≠ 0) (hne1 : 3 - jb / (jt - jh) ≠ 0)
    (hne2 : jt - jh ≠ 0) :
    jb / 3 / (jb / 3 + (jt - jh - jb) / 2) = 2 * (jb / (jt - jh)) / (3 - jb / (jt - jh)) := by
  field_simp
  ring

/-- The derivative of the bismuth fraction 2r/(3 − r) with respect to the current share r is 6/(3 − r)². -/
theorem slope_of_bismuth_fraction_in_current_share (r : ℝ) (hr : 0 < r) (hne : 3 - r ≠ 0) (hne1 : (3 - r) ^ 2 ≠ 0) :
    deriv (fun r ↦ 2 * r / (3 - r)) r = 6 / (3 - r) ^ 2 := by
  have hder : HasDerivAt (fun r ↦ 2 * r / (3 - r)) _ r :=
    ((hasDerivAt_id' _).const_mul 2).fun_div ((hasDerivAt_id' _).const_sub 3) hne
  rw [hder.deriv]
  ring

/-- At fixed total and hydrogen current densities and constant partial molar volumes, the derivative of F times the growth rate with respect to the bismuth current density jb is b/3 − a/2. -/
theorem slope_of_scaled_growth_rate_in_bismuth_current (jt jh jb a b : ℝ) (hjt : 0 < jt) (hjh : 0 < jh) (hjb : 0 < jb) (ha : 0 < a) (hb : 0 < b) :
    deriv (fun jb ↦ a * (jt - jh - jb) / 2 + b * jb / 3) jb = b / 3 - a / 2 := by
  have hder : HasDerivAt (fun jb ↦ a * (jt - jh - jb) / 2 + b * jb / 3) _ jb :=
    ((((hasDerivAt_id' _).const_sub (jt - jh)).const_mul a).div_const 2).fun_add (((hasDerivAt_id' _).const_mul b).div_const 3)
  rw [hder.deriv]
  ring

/-- For the example volume W = a·p + b·q + w·p·q/(p + q), the partial molar volumes weighted by the amounts of tin and bismuth add up to the total volume: p·∂W/∂p + q·∂W/∂q = W. -/
theorem euler_relation_for_example_alloy_volume (p q w a b W : ℝ) (hp : 0 < p) (hq : 0 < q) (hw : 0 < w) (ha : 0 < a) (hb : 0 < b)
    (eW : W = a * p + b * q + w * p * q / (p + q)) :
    p * deriv (fun p ↦ a * p + b * q + w * p * q / (p + q)) p + q * deriv (fun q ↦ a * p + b * q + w * p * q / (p + q)) q = W := by
  subst eW
  have hder1 : HasDerivAt (fun p ↦ a * p + b * q + w * p * q / (p + q)) _ p :=
    (((hasDerivAt_id' _).const_mul a).add_const (b * q)).fun_add ((((hasDerivAt_id' _).const_mul w).mul_const q).fun_div ((hasDerivAt_id' _).add_const q) (by positivity))
  have hder2 : HasDerivAt (fun q ↦ a * p + b * q + w * p * q / (p + q)) _ q :=
    (((hasDerivAt_id' _).const_mul b).const_add (a * p)).fun_add (((hasDerivAt_id' _).const_mul (w * p)).fun_div ((hasDerivAt_id' _).const_add p) (by positivity))
  rw [hder1.deriv, hder2.deriv]
  field_simp
  ring

end SnBiPlatingBismuthFractionGrowth
